import Mathlib

/-!
# Gaussian weights in dynamically weighted densities

In multistate perturbation theory, reference states are rotated to diagonalise the state-averaged Fock operator within their span. The dynamically weighted density of rotated state a averages the states' densities, giving state b a weight proportional to exp(−z(ea − eb)²), normalised to sum to one. Here ea, eb, ec are the energies (Hamiltonian expectation values) of rotated states a, b, c, and z ≥ 0 is a parameter of dimension energy⁻².

For three states, replacing the energy at which the Gaussian is centred by a variable x gives the normalising sum Zx = exp(−z(x − ea)²) + exp(−z(x − eb)²) + exp(−z(x − ec)²). Its three terms divided by Zx are the weights wxa, wxb, wxc. For two states, u = √z·|ea − eb| is the dimensionless energy gap.
-/

open Real

namespace GaussianWeightsInDynamicallyWeightedDensities

/-- For three states at z = 0, the weight of state b in the density of state a is 1/3, whatever the energies. -/
theorem three_state_weight_eq_one_third_at_z_zero (ea eb ec : ℝ) :
    exp ((-0) * (ea - eb) ^ 2) / (1 + exp ((-0) * (ea - eb) ^ 2) + exp ((-0) * (ea - ec) ^ 2)) = 1 / 3 := by
  norm_num

/-- For three states with fixed energies and fixed z > 0, the derivative of the weight wxb with respect to the centre energy x is 2z·wxb times the difference between eb and the weighted mean energy wxa·ea + wxb·eb + wxc·ec. -/
theorem three_state_weight_deriv_wrt_centre_energy (z ea eb ec x Zx wxa wxb wxc : ℝ) (hz : 0 < z)
    (eZx : Zx = exp ((-z) * (x - ea) ^ 2) + exp ((-z) * (x - eb) ^ 2) + exp ((-z) * (x - ec) ^ 2))
    (ewxa : wxa = exp ((-z) * (x - ea) ^ 2) / Zx)
    (ewxb : wxb = exp ((-z) * (x - eb) ^ 2) / Zx)
    (ewxc : wxc = exp ((-z) * (x - ec) ^ 2) / Zx) :
    deriv (fun x ↦ exp ((-z) * (x - eb) ^ 2) / (exp ((-z) * (x - ea) ^ 2) + exp ((-z) * (x - eb) ^ 2) + exp ((-z) * (x - ec) ^ 2))) x = 2 * z * wxb * (eb - wxa * ea - wxb * eb - wxc * ec) := by
  subst ewxc ewxb ewxa eZx
  have hder : HasDerivAt (fun x ↦ exp ((-z) * (x - eb) ^ 2) / (exp ((-z) * (x - ea) ^ 2) + exp ((-z) * (x - eb) ^ 2) + exp ((-z) * (x - ec) ^ 2))) _ x :=
    ((((hasDerivAt_id' _).sub_const eb).fun_pow 2).const_mul (-z)).exp.fun_div ((((((hasDerivAt_id' _).sub_const ea).fun_pow 2).const_mul (-z)).exp.fun_add ((((hasDerivAt_id' _).sub_const eb).fun_pow 2).const_mul (-z)).exp).fun_add ((((hasDerivAt_id' _).sub_const ec).fun_pow 2).const_mul (-z)).exp) (by positivity)
  rw [hder.deriv]
  field_simp
  ring

/-- For two states with dimensionless gap u > 0, the weight of one state in the density of the other, exp(−u²)/(1 + exp(−u²)), equals 1/(1 + exp(u²)). -/
theorem two_state_mixing_weight_eq_logistic (u : ℝ) (hu : 0 < u) :
    exp (-u ^ 2) / (1 + exp (-u ^ 2)) = 1 / (1 + exp (u ^ 2)) := by
  simp only [Real.exp_add, Real.exp_sub, Real.exp_neg]
  field_simp
  ring

end GaussianWeightsInDynamicallyWeightedDensities
